import Mathlib

/-!
# Periodic temperature rise of one thermal term under pulsed power

A junction is heated by a periodic train of equal power pulses. One term θ of its temperature rise obeys τ·dθ/dt + θ = R·P(t), with constant thermal resistance R > 0 and time constant τ > 0. The heating power P(t) equals P₀ during each pulse of length t_p and zero for the rest of each period T.

The scaled rise is θ/(R·P₀). In the theorems, x = t_p/τ is the scaled pulse length, y = T/τ is the scaled period, and D = t_p/T is the duty, so that y = x/D. For the periodic waveform, ustart = (eˣ − 1)/(eʸ − 1) is the scaled rise at the start of a pulse, and wend = (1 − e⁻ˣ)/(1 − e⁻ʸ) is the scaled rise at its end.
-/

open Real

namespace PeriodicTemperatureRiseOfOneThermal

/-- The heating relation 1 − (1 − ustart)·e⁻ˣ, applied to the scaled rise at the start of a pulse, gives the scaled rise wend at its end. -/
theorem heating_from_ustart_gives_wend (x y ustart wend : ℝ) (hx : 0 < x) (hy : 0 < y) (hne : exp y - 1 ≠ 0)
    (hne1 : 1 - exp (-y) ≠ 0) (eustart : ustart = (exp x - 1) / (exp y - 1))
    (ewend : wend = (1 - exp (-x)) / (1 - exp (-y))) :
    1 - (1 - ustart) * exp (-x) = wend := by
  subst ewend eustart
  simp only [Real.exp_add, Real.exp_sub, Real.exp_neg]
  field_simp
  ring

/-- The scaled rise at the end of a pulse, multiplied by the decay factor e^(−(y − x)) of the unheated interval, equals the scaled rise ustart at the start of a pulse. -/
theorem cooling_from_wend_gives_ustart (x y ustart wend : ℝ) (hx : 0 < x) (hy : 0 < y) (hne : exp y - 1 ≠ 0)
    (hne1 : 1 - exp (-y) ≠ 0) (eustart : ustart = (exp x - 1) / (exp y - 1))
    (ewend : wend = (1 - exp (-x)) / (1 - exp (-y))) :
    wend * exp (-(y - x)) = ustart := by
  subst ewend eustart
  simp only [Real.exp_add, Real.exp_sub, Real.exp_neg]
  field_simp

/-- The scaled rise at the end of a pulse that starts from D, minus the periodic value at the end of a pulse, equals e⁻ˣ times the difference between D and the periodic value at the start of a pulse. -/
theorem pulse_end_difference_eq_decayed_start_difference (x D : ℝ) (hx : 0 < x) (hD : 0 < D) (hne : 1 - exp (-(x / D)) ≠ 0)
    (hne1 : exp (x / D) - 1 ≠ 0) :
    1 - (1 - D) * exp (-x) - (1 - exp (-x)) / (1 - exp (-(x / D))) = exp (-x) * (D - (exp x - 1) / (exp (x / D) - 1)) := by
  simp only [Real.exp_add, Real.exp_sub, Real.exp_neg]
  field_simp
  ring

end PeriodicTemperatureRiseOfOneThermal
